import Mathlib

/-!
# Growth stress of a film layer during atom insertion into grain boundaries

A polycrystalline film grows in layers of height b at growth rate R0. The substrate holds the lateral dimensions of each layer fixed, and the grains have width L. Tensile stress is positive. A layer has stress sT when its grain boundaries close, at time t = 0. While it is the top layer, for a time b / R0, atoms from the surface are inserted into these boundaries. At layer stress σ, the inserted width per grain grows at the rate K (σ − sC), where sC is the stress at which insertion stops. This width lowers the stress by Mm / L times its value, where Mm is the biaxial modulus. The coefficient is K = bt Dif / (Mm b), with surface diffusivity Dif and dimensionless coefficient bt. The stress at time t is st.
-/

open Real

namespace GrowthStressOfAFilmLayer

/-- The layer stress sC + (sT − sC) exp(−Mm K t / L) has the time derivative −Mm K (st − sC) / L, where st is its value at time t. -/
theorem exponential_stress_satisfies_insertion_rate_law (t L b Dif bt Mm sT sC K st : ℝ) (ht : 0 < t) (hL : 0 < L) (hb : 0 < b) (hDif : 0 < Dif)
    (hbt : 0 < bt) (hMm : 0 < Mm) (eK : K = bt * Dif / (Mm * b))
    (est : st = sC + (sT - sC) * exp ((-Mm) * K * t / L)) :
    deriv (fun t ↦ sC + (sT - sC) * exp ((-Mm) * (bt * Dif / (Mm * b)) * t / L)) t = (-Mm) * K * (st - sC) / L := by
  subst est eK
  have hder : HasDerivAt (fun t ↦ sC + (sT - sC) * exp ((-Mm) * (bt * Dif / (Mm * b)) * t / L)) _ t :=
    ((((hasDerivAt_id' _).const_mul ((-Mm) * (bt * Dif / (Mm * b)))).div_const L).exp.const_mul (sT - sC)).const_add sC
  rw [hder.deriv]
  ring

/-- At the time b / R0, the exponential expression for the layer stress equals sC + (sT − sC) exp(−bt Dif / (R0 L)). The layer height b and the modulus Mm cancel. -/
theorem layer_stress_at_end_of_exchange (L b Dif bt R0 Mm sT sC : ℝ) (hL : 0 < L) (hb : 0 < b) (hDif : 0 < Dif) (hbt : 0 < bt)
    (hR0 : 0 < R0) (hMm : 0 < Mm) :
    sC + (sT - sC) * exp ((-Mm) * (bt * Dif / (Mm * b)) * (b / R0) / L) = sC + (sT - sC) * exp ((-bt) * Dif / (R0 * L)) := by
  field_simp

end GrowthStressOfAFilmLayer
